import Mathlib

/-!
# Electron gas: spin average of pair correlations, exchange-hole Bessel identity and Fermi function

Consider a uniform, inversion-symmetric electron gas with spin densities n↑, n↓ and n = n↑ + n↓. The polarisation is z = (n↑ − n↓)/n, so the spin fractions are (1 ± z)/2. At a given separation, guu, gdd and gud are the pair-correlation functions g↑↑, g↓↓ and g↑↓ = g↓↑.

In the three-dimensional ideal gas at zero temperature, the parallel-spin correlation is 1 − (3j₁(x)/x)², where x is the separation times that spin's Fermi wave number. J0 and J1 are the spherical Bessel values j₀(x) = sin x/x and j₁(x) = (sin x − x cos x)/x². The exchange hole's content within a given radius is proportional to the integral of j₁².

In the ideal gas at temperature T > 0, tt is the thermal energy k_BT, mu the chemical potential, en a single-electron energy, and occ = 1/(exp((en − mu)/tt) + 1) its Fermi occupation.
-/

open Real

namespace ElectronGasSpinAverageOfPair

/-- For positive z, guu, gdd and gud, the sum of the pair correlations weighted by products of the spin fractions, with the antiparallel term counted twice, equals (1 + z)²·guu/4 + (1 − z)²·gdd/4 + (1 − z²)·gud/2. -/
theorem spin_weighted_pair_correlation_in_terms_of_polarisation (guu gdd gud z : ℝ) (hguu : 0 < guu) (hgdd : 0 < gdd) (hgud : 0 < gud) (hz : 0 < z) :
    ((1 + z) / 2) ^ 2 * guu + ((1 - z) / 2) ^ 2 * gdd + 2 * ((1 + z) / 2) * ((1 - z) / 2) * gud = (1 + z) ^ 2 * guu / 4 + (1 - z) ^ 2 * gdd / 4 + (1 - z ^ 2) * gud / 2 := by
  ring

/-- For x > 0, the derivative of x·(j₀(x)² + j₁(x)²) with respect to x equals j₀(x)² − 3j₁(x)². -/
theorem deriv_x_mul_sum_of_spherical_bessel_squares (x J0 J1 : ℝ) (hx : 0 < x) (eJ0 : J0 = sin x / x)
    (eJ1 : J1 = (sin x - x * cos x) / x ^ 2) :
    deriv (fun x ↦ x * ((sin x / x) ^ 2 + ((sin x - x * cos x) / x ^ 2) ^ 2)) x = J0 ^ 2 - 3 * J1 ^ 2 := by
  subst eJ1 eJ0
  have hder : HasDerivAt (fun x ↦ x * ((sin x / x) ^ 2 + ((sin x - x * cos x) / x ^ 2) ^ 2)) _ x :=
    (hasDerivAt_id' _).fun_mul ((((hasDerivAt_id' _).sin.fun_div (hasDerivAt_id' _) (by positivity)).fun_pow 2).fun_add ((((hasDerivAt_id' _).sin.fun_sub ((hasDerivAt_id' _).fun_mul (hasDerivAt_id' _).cos)).fun_div ((hasDerivAt_id' _).fun_pow 2) (by positivity)).fun_pow 2))
  rw [hder.deriv]
  grind

/-- For positive energy, chemical potential and temperature, k_BT times the derivative of the Fermi occupation with respect to the chemical potential, at fixed energy and temperature, equals occ·(1 − occ). -/
theorem thermal_energy_mul_deriv_fermi_occupation_wrt_chemical_potential (mu tt en occ : ℝ) (hmu : 0 < mu) (htt : 0 < tt) (hen : 0 < en)
    (eocc : occ = 1 / (exp ((en - mu) / tt) + 1)) :
    tt * deriv (fun mu ↦ 1 / (exp ((en - mu) / tt) + 1)) mu = occ * (1 - occ) := by
  subst eocc
  have hder : HasDerivAt (fun mu ↦ 1 / (exp ((en - mu) / tt) + 1)) _ mu :=
    (hasDerivAt_const _ 1).fun_div ((((hasDerivAt_id' _).const_sub en).div_const tt).exp.add_const 1) (by positivity)
  rw [hder.deriv]
  field_simp
  ring

end ElectronGasSpinAverageOfPair
